import Mathlib

/-!
# Gain and clock-voltage sensitivity of an electron multiplication register

In each stage of a multiplication register, every electron is kept and creates one extra electron with a fixed probability, independently of the others. The gain G is the mean number of output electrons per input electron.

This probability is q, or pv = aa·exp(vv/vs) when it depends on the common clock level vv; vs is the voltage constant, aa the prefactor and ss the number of stages. The sensitivity is the derivative of ln G with respect to vv.

The variable z belongs to the generating function, in which the coefficient of zʲ is the probability of j output electrons. The mean logarithmic gain per stage is u = ln G/ss, and (1 − exp(−u))/u is the ratio of the sensitivity to ln G/vs. The clock offsets of three stages are x·d1, x·d2 and x·d3 in units of vs, with x a common scale factor.
-/

open Real

namespace GainAndClockVoltageSensitivityOf

/-- For one electron entering two stages, the derivative of the generating function at z = 1, which is the mean number of output electrons, equals (1 + q)². -/
theorem mean_electron_number_after_two_stages (q : ℝ) (hq : 0 < q) :
    deriv (fun z ↦ (1 - q) * ((1 - q) * z + q * z ^ 2) + q * ((1 - q) * z + q * z ^ 2) ^ 2) 1 = (1 + q) ^ 2 := by
  have hder : HasDerivAt (fun z ↦ (1 - q) * ((1 - q) * z + q * z ^ 2) + q * ((1 - q) * z + q * z ^ 2) ^ 2) _ 1 :=
    ((((hasDerivAt_id' _).const_mul (1 - q)).fun_add (((hasDerivAt_id' _).fun_pow 2).const_mul q)).const_mul (1 - q)).fun_add (((((hasDerivAt_id' _).const_mul (1 - q)).fun_add (((hasDerivAt_id' _).fun_pow 2).const_mul q)).fun_pow 2).const_mul q)
  rw [hder.deriv]
  ring

/-- The derivative of the logarithmic gain ss·ln(1 + pv) with respect to the common clock level vv is ss·pv/((1 + pv)·vs). -/
theorem deriv_log_gain_wrt_clock_level (ss vv vs aa pv : ℝ) (hss : 0 < ss) (hvv : 0 < vv) (hvs : 0 < vs) (haa : 0 < aa)
    (epv : pv = aa * exp (vv / vs)) :
    deriv (fun vv ↦ ss * log (1 + aa * exp (vv / vs))) vv = ss * pv / ((1 + pv) * vs) := by
  subst epv
  have hder : HasDerivAt (fun vv ↦ ss * log (1 + aa * exp (vv / vs))) _ vv :=
    (((((hasDerivAt_id' _).div_const vs).exp.const_mul aa).const_add 1).log (by positivity)).const_mul ss
  rw [hder.deriv]
  field_simp

/-- The derivative of the sensitivity ratio (1 − exp(−u))/u with respect to the mean logarithmic gain per stage u is ((1 + u)·exp(−u) − 1)/u². -/
theorem deriv_sensitivity_ratio_wrt_log_gain_per_stage (u : ℝ) (hu : 0 < u) :
    deriv (fun u ↦ (1 - exp (-u)) / u) u = ((1 + u) * exp (-u) - 1) / u ^ 2 := by
  have hder : HasDerivAt (fun u ↦ (1 - exp (-u)) / u) _ u :=
    ((hasDerivAt_id' _).fun_neg.exp.const_sub 1).fun_div (hasDerivAt_id' _) (by positivity)
  rw [hder.deriv]
  ring

/-- For three stages with unequal clock offsets, the derivative of the logarithmic gain with respect to the scale factor x at x = 0 is 3q/(1 + q) times the average of d1, d2 and d3. -/
theorem deriv_log_gain_three_stages_unequal_offsets (q d1 d2 d3 : ℝ) (hq : 0 < q) :
    deriv (fun x ↦ log (1 + q * exp (x * d1)) + log (1 + q * exp (x * d2)) + log (1 + q * exp (x * d3))) 0 = 3 * q / (1 + q) * (d1 + d2 + d3) / 3 := by
  have hder : HasDerivAt (fun x ↦ log (1 + q * exp (x * d1)) + log (1 + q * exp (x * d2)) + log (1 + q * exp (x * d3))) _ 0 :=
    ((((((hasDerivAt_id' _).mul_const d1).exp.const_mul q).const_add 1).log (by positivity)).fun_add (((((hasDerivAt_id' _).mul_const d2).exp.const_mul q).const_add 1).log (by positivity))).fun_add (((((hasDerivAt_id' _).mul_const d3).exp.const_mul q).const_add 1).log (by positivity))
  rw [hder.deriv]
  simp
  ring

end GainAndClockVoltageSensitivityOf
